import Mathlib

/-!
# Spin currents and spin absorption in a non-local spin valve

Two identical ferromagnetic contacts, injector and detector, sit on a long nonmagnetic wire. Transport is linear and diffusive, magnetisations are collinear, contacts are pointlike, and interfaces have neither resistance nor spin flips.

In the ferromagnet, p is the conductivity polarisation and b the resistivity. The spin-up and spin-down electrochemical potentials μ↑ and μ↓, written as voltages, have derivatives u = dμ↑/dz and v = dμ↓/dz along the contact normal z; jup and jdn are the current densities of the two spins along z. The mean potential is m = (μ↑ + μ↓)/2, and the spin accumulation is s = μ↑ − μ↓.

The contact separation divided by the wire's spin diffusion length is y. The ratio r = 2R_F/((1 − p²)R_N) compares contact and wire, where R_F and R_N are the resistances of one spin diffusion length of ferromagnet (over the contact area) and of wire.
-/

open Real

namespace SpinCurrentsAndSpinAbsorptionIn

/-- The spin current density in the ferromagnet is p times the charge current density, minus (1 − p²)/(2b) times the gradient of the spin accumulation. -/
theorem spin_current_density_eq_polarized_current_sub_accumulation_gradient (p u v b jdn jup : ℝ) (hp : 0 < p) (hu : 0 < u) (hv : 0 < v) (hb : 0 < b)
    (ejdn : jdn = (-(1 - p)) / (2 * b) * v) (ejup : jup = (-(1 + p)) / (2 * b) * u) :
    jup - jdn = p * (jup + jdn) - (1 - p ^ 2) / (2 * b) * (u - v) := by
  subst ejup ejdn
  ring

/-- The average of the spin-up and spin-down potentials, weighted by their shares of the ferromagnet's conductivity, lies p s/2 above their mean m. -/
theorem conductivity_weighted_potential_eq_mean_add_spin_term (p m s : ℝ) (hp : 0 < p) (hm : 0 < m) (hs : 0 < s) :
    (1 + p) / 2 * (m + s / 2) + (1 - p) / 2 * (m - s / 2) = m + p * s / 2 := by
  ring

/-- Take the ratio of the spin accumulation at the detector to that at the injector, divided by its ideal-sink form r e^(−y)/(1 − e^(−2y)). Its derivative with respect to r at r = 0 is −1/(1 − e^(−2y)). -/
theorem deriv_relative_transfer_ratio_at_zero (y : ℝ) (hy : 0 < y) (hne : 1 + 0 - exp ((-2) * y) ≠ 0) (hne1 : 1 - exp ((-2) * y) ≠ 0) :
    deriv (fun r ↦ (1 - exp ((-2) * y)) / (1 + r - exp ((-2) * y))) 0 = (-1) / (1 - exp ((-2) * y)) := by
  have hder : HasDerivAt (fun r ↦ (1 - exp ((-2) * y)) / (1 + r - exp ((-2) * y))) _ 0 :=
    (hasDerivAt_const _ (1 - exp ((-2) * y))).fun_div (((hasDerivAt_id' _).const_add 1).sub_const (exp ((-2) * y))) (by positivity)
  rw [hder.deriv]
  grind

end SpinCurrentsAndSpinAbsorptionIn
